import Mathlib

/-!
# Resistance difference between a metal line with sidewall barriers and a barrierless line

Two straight lines fill trenches of equal width ww and height h. Metal M (modelling tungsten) fills its trench completely. Metal C (modelling copper) lies between two insulating sidewall barriers, each of thickness bb, so its conducting width is uu = ww − 2·bb. It fills the fraction x = uu/ww of its trench, hence ww = 2·bb/(1 − x).

Both conductors are assumed to have the full height h and resistivities that depend on conducting width but not on height: rc + kc/uu for C and rm + km/ww for M. The bulk resistivities rc, rm and the size coefficients kc, km are positive and independent of width. The resistances per unit length, R_C and R_M, appear in the theorems multiplied by the height: h·R_C = (rc + kc/uu)/uu and h·R_M = (rm + km/ww)/ww.
-/

open Real

namespace ResistanceDifferenceBetweenAMetalLine

/-- For any positive conducting widths uu and ww, the difference h·(R_C − R_M) multiplied by uu²·ww² equals (rc·uu + kc)·ww² − (rm·ww + km)·uu². -/
theorem resistance_difference_with_denominators_cleared (rc rm kc km uu ww : ℝ) (hrc : 0 < rc) (hrm : 0 < rm) (hkc : 0 < kc) (hkm : 0 < km)
    (huu : 0 < uu) (hww : 0 < ww) :
    uu ^ 2 * ww ^ 2 * ((rc + kc / uu) / uu - (rm + km / ww) / ww) = (rc * uu + kc) * ww ^ 2 - (rm * ww + km) * uu ^ 2 := by
  field_simp

/-- With the widths written as ww = 2·bb/(1 − x) and uu = ww − 2·bb, for positive x ≠ 1, the scaled resistance difference (1 − x)·uu²·h·(R_C − R_M) equals a cubic in x. This cubic is the sum of the size contribution (1 − x)·(kc − km·x²) and the bulk contribution 2·bb·x·(rc − rm·x). -/
theorem scaled_resistance_difference_eq_cubic_in_fill_fraction (x rc rm kc km bb : ℝ) (hx : 0 < x) (hrc : 0 < rc) (hrm : 0 < rm) (hkc : 0 < kc)
    (hkm : 0 < km) (hbb : 0 < bb) (hne : 1 - x ≠ 0) (hne1 : 2 * bb / (1 - x) - 2 * bb ≠ 0)
    (hne2 : 2 * bb / (1 - x) ≠ 0) :
    (1 - x) * (2 * bb / (1 - x) - 2 * bb) ^ 2 * ((rc + kc / (2 * bb / (1 - x) - 2 * bb)) / (2 * bb / (1 - x) - 2 * bb) - (rm + km / (2 * bb / (1 - x))) / (2 * bb / (1 - x))) = (1 - x) * (kc - km * x ^ 2) + 2 * bb * x * (rc - rm * x) := by
  grind

end ResistanceDifferenceBetweenAMetalLine
